import Mathlib

/-!
# Sliding velocity between a rotating polishing pad and a rotating wafer

A wafer lies face down on a flat polishing pad. Pad and wafer turn as rigid bodies about fixed, parallel vertical axes, with constant angular velocities W (pad) and w (wafer), positive for anticlockwise rotation seen from above. The distance between the axes is d. The x axis points from the pad axis to the wafer centre, and the y axis is a quarter turn anticlockwise from it. A wafer point lies at distance r from the wafer centre, and ph is its polar angle from the x direction at time tau = 0. At that instant it touches a pad point. The sliding velocity is the velocity of this pad point minus that of the wafer point, that is, the derivative of the difference of their positions with respect to tau at tau = 0. Its components are ux and uy.
-/

open Real

namespace SlidingVelocityBetweenARotatingPolishing

/-- The x component of the sliding velocity is −(W − w) r sin ph, for pad and wafer both turning anticlockwise. -/
theorem sliding_velocity_x_component (W w d r ph ux : ℝ) (hW : 0 < W) (hw : 0 < w) (hd : 0 < d) (hr : 0 < r)
    (eux : ux = deriv (fun tau ↦ (d + r * cos ph) * cos (W * tau) - r * sin ph * sin (W * tau) - d - r * cos (ph + w * tau)) 0) :
    ux = (-(W - w)) * r * sin ph := by
  subst eux
  have hder : HasDerivAt (fun tau ↦ (d + r * cos ph) * cos (W * tau) - r * sin ph * sin (W * tau) - d - r * cos (ph + w * tau)) _ 0 :=
    (((((hasDerivAt_id' _).const_mul W).cos.const_mul (d + r * cos ph)).fun_sub (((hasDerivAt_id' _).const_mul W).sin.const_mul (r * sin ph))).sub_const d).fun_sub ((((hasDerivAt_id' _).const_mul w).const_add ph).cos.const_mul r)
  rw [hder.deriv]
  simp
  ring

/-- The y component of the sliding velocity is W d + (W − w) r cos ph, for pad and wafer both turning anticlockwise. -/
theorem sliding_velocity_y_component (W w d r ph uy : ℝ) (hW : 0 < W) (hw : 0 < w) (hd : 0 < d) (hr : 0 < r)
    (euy : uy = deriv (fun tau ↦ (d + r * cos ph) * sin (W * tau) + r * sin ph * cos (W * tau) - r * sin (ph + w * tau)) 0) :
    uy = W * d + (W - w) * r * cos ph := by
  subst euy
  have hder : HasDerivAt (fun tau ↦ (d + r * cos ph) * sin (W * tau) + r * sin ph * cos (W * tau) - r * sin (ph + w * tau)) _ 0 :=
    ((((hasDerivAt_id' _).const_mul W).sin.const_mul (d + r * cos ph)).fun_add (((hasDerivAt_id' _).const_mul W).cos.const_mul (r * sin ph))).fun_sub ((((hasDerivAt_id' _).const_mul w).const_add ph).sin.const_mul r)
  rw [hder.deriv]
  simp
  ring

/-- If the wafer turns with the same angular velocity W as the pad, the square of the sliding speed is (W d)², whatever the position of the wafer point. -/
theorem sliding_speed_sq_of_equal_angular_velocities (W d r ph : ℝ) (hW : 0 < W) (hd : 0 < d) (hr : 0 < r) :
    (deriv (fun tau ↦ (d + r * cos ph) * cos (W * tau) - r * sin ph * sin (W * tau) - d - r * cos (ph + W * tau)) 0) ^ 2 + (deriv (fun tau ↦ (d + r * cos ph) * sin (W * tau) + r * sin ph * cos (W * tau) - r * sin (ph + W * tau)) 0) ^ 2 = (W * d) ^ 2 := by
  have hder1 : HasDerivAt (fun tau ↦ (d + r * cos ph) * cos (W * tau) - r * sin ph * sin (W * tau) - d - r * cos (ph + W * tau)) _ 0 :=
    (((((hasDerivAt_id' _).const_mul W).cos.const_mul (d + r * cos ph)).fun_sub (((hasDerivAt_id' _).const_mul W).sin.const_mul (r * sin ph))).sub_const d).fun_sub ((((hasDerivAt_id' _).const_mul W).const_add ph).cos.const_mul r)
  have hder2 : HasDerivAt (fun tau ↦ (d + r * cos ph) * sin (W * tau) + r * sin ph * cos (W * tau) - r * sin (ph + W * tau)) _ 0 :=
    ((((hasDerivAt_id' _).const_mul W).sin.const_mul (d + r * cos ph)).fun_add (((hasDerivAt_id' _).const_mul W).cos.const_mul (r * sin ph))).fun_sub ((((hasDerivAt_id' _).const_mul W).const_add ph).sin.const_mul r)
  rw [hder1.deriv, hder2.deriv]
  simp
  ring

/-- If the wafer turns clockwise as fast as the pad turns anticlockwise, the y component of the sliding velocity is zero at the point halfway between the two axes. -/
theorem sliding_velocity_y_eq_zero_midway_of_opposite_rotation (W d : ℝ) (hW : 0 < W) (hd : 0 < d) :
    deriv (fun tau ↦ (d + d / 2 * cos π) * sin (W * tau) + d / 2 * sin π * cos (W * tau) - d / 2 * sin (π + (-W) * tau)) 0 = 0 := by
  have hder : HasDerivAt (fun tau ↦ (d + d / 2 * cos π) * sin (W * tau) + d / 2 * sin π * cos (W * tau) - d / 2 * sin (π + (-W) * tau)) _ 0 :=
    ((((hasDerivAt_id' _).const_mul W).sin.const_mul (d + d / 2 * cos π)).fun_add (((hasDerivAt_id' _).const_mul W).cos.const_mul (d / 2 * sin π))).fun_sub ((((hasDerivAt_id' _).const_mul (-W)).const_add π).sin.const_mul (d / 2))
  rw [hder.deriv]
  simp
  ring

end SlidingVelocityBetweenARotatingPolishing
